import Mathlib

/-!
# Water vapour leaking into a cavity with a getter

Water vapour leaks through a seal into a cavity and is bound by a getter with one exposed face. A sharp reaction front separates the spent getter from the dry getter ahead of it. The vapour pressure at the front is taken as zero, and vapour stored in the cavity and in the spent layer is neglected.

Gs is the mass flow through the seal per unit pressure difference, and As is the area of the exposed face. Ps is the permeability of spent getter, defined by mass flux = Ps × pressure difference / thickness. The outside vapour pressure is q, the cavity pressure is pc, and x is the depth of the front. Xs is the full thickness of the getter, and Ls is the thickness of a spent layer that resists the flow as much as the seal does, Ps·As/Gs.
-/

open Real

namespace WaterVapourLeakingIntoACavity

/-- At the cavity pressure pc = q·x/(x + Ps·As/Gs), the mass flow through the seal equals the mass flow across the spent layer. -/
theorem seal_flow_eq_spent_layer_flow (x Gs Ps As q pc : ℝ) (hx : 0 < x) (hGs : 0 < Gs) (hPs : 0 < Ps) (hAs : 0 < As)
    (hq : 0 < q) (epc : pc = q * x / (x + Ps * As / Gs)) :
    Gs * (q - pc) = Ps * As * pc / x := by
  subst epc
  field_simp
  ring

/-- At the same cavity pressure, the mass flow through the seal equals the outside pressure divided by the sum of the seal's resistance 1/Gs and the spent layer's resistance x/(Ps·As). -/
theorem seal_flow_eq_pressure_div_series_resistance (x Gs Ps As q pc : ℝ) (hx : 0 < x) (hGs : 0 < Gs) (hPs : 0 < Ps) (hAs : 0 < As)
    (hq : 0 < q) (epc : pc = q * x / (x + Ps * As / Gs)) :
    Gs * (q - pc) = q / (1 / Gs + x / (Ps * As)) := by
  subst epc
  field_simp
  ring

/-- The cavity pressure with the front at the full thickness Xs, q·Xs/(Xs + Ls), has the derivative −q·Xs/(Xs + Ls)² with respect to the length Ls. -/
theorem deriv_final_cavity_pressure_wrt_length (Xs q Ls : ℝ) (hXs : 0 < Xs) (hq : 0 < q) (hLs : 0 < Ls) :
    deriv (fun Ls ↦ q * Xs / (Xs + Ls)) Ls = (-q) * Xs / (Xs + Ls) ^ 2 := by
  have hder : HasDerivAt (fun Ls ↦ q * Xs / (Xs + Ls)) _ Ls :=
    (hasDerivAt_const _ (q * Xs)).fun_div ((hasDerivAt_id' _).const_add Xs) (by positivity)
  rw [hder.deriv]
  ring

end WaterVapourLeakingIntoACavity
